import Mathlib

/-!
# Gas load from a trapped volume behind a gap of unknown conductance

A groove of fixed volume V holds an ideal gas and empties through a narrow gap into a pumped chamber. Temperature is constant and the groove has no other gas source or sink. The flow is molecular, so the conductance C of the gap does not depend on pressure. P0 is the groove pressure at the start of pumping, t the time since then, and Pt the groove pressure at time t. The gas load is the throughput into the chamber, pressure times volume per unit time. The dimensionless number x stands for C·t/V. The chamber pressure is first taken as zero. With a finite, constant pumping speed S, the chamber has a pressure of its own, and gas storage in it is ignored.
-/

open Real

namespace GasLoadFromATrappedVolume

/-- The groove pressure P0·exp(−C·t/V) satisfies the gas balance V·dP/dt + C·P = 0. -/
theorem exponential_pressure_satisfies_groove_balance (C V t P0 Pt : ℝ) (hC : 0 < C) (hV : 0 < V) (ht : 0 < t) (hP0 : 0 < P0)
    (ePt : Pt = P0 * exp ((-C) * t / V)) :
    V * deriv (fun t ↦ P0 * exp ((-C) * t / V)) t + C * Pt = 0 := by
  subst ePt
  have hder : HasDerivAt (fun t ↦ P0 * exp ((-C) * t / V)) _ t :=
    (((hasDerivAt_id' _).const_mul (-C)).div_const V).exp.const_mul P0
  rw [hder.deriv]
  field_simp
  ring

/-- The dimensionless gas load x·exp(−x) has the derivative (1 − x)·exp(−x) with respect to x, for positive x. -/
theorem deriv_dimensionless_gas_load (x : ℝ) (hx : 0 < x) :
    deriv (fun x ↦ x * exp (-x)) x = (1 - x) * exp (-x) := by
  have hder : HasDerivAt (fun x ↦ x * exp (-x)) _ x :=
    (hasDerivAt_id' _).fun_mul (hasDerivAt_id' _).fun_neg.exp
  rw [hder.deriv]
  ring

/-- With the groove at pressure P0 and the chamber at pressure C·P0/(C + S), the net throughput of the gap equals the throughput removed by the pump. -/
theorem gap_flow_eq_pumped_flow (C P0 S : ℝ) (hC : 0 < C) (hP0 : 0 < P0) (hS : 0 < S) :
    C * (P0 - C * P0 / (C + S)) = S * C * P0 / (C + S) := by
  field_simp
  ring

end GasLoadFromATrappedVolume
